import Mathlib

/-!
# Reduced masses of chlorine isotopes in C–Cl cleavage after electron attachment

A temporary anion, formed by electron attachment to a C–Cl bond, either loses the electron or separates into Cl⁻ and a radical. The fragments move classically along the bond axis without rotating, and the radical is rigid and free. Suppose two chlorine isotopes share the potential, the local autodetachment width, the starting point and the energy of relative motion. Their probabilities of surviving to dissociation then obey s₂ = s₁^r, where r² = μ₂/μ₁ is the ratio of their chlorine–radical reduced masses. The theorems concern these reduced masses.

Here ma is the mass of the first isotope (³⁵Cl), mb that of the second (³⁷Cl), and Mx that of the radical; all are positive. Thus μ₁ = ma·Mx/(ma + Mx) and μ₂ = mb·Mx/(mb + Mx). Along the bond axis, u1 is the velocity of the radical and u2 that of the chlorine fragment of mass ma.
-/

open Real

namespace ReducedMassesOfChlorineIsotopesIn

/-- The kinetic energy of the radical and the chlorine fragment equals the centre-of-mass kinetic energy plus μ₁(u2 − u1)²/2, with the reduced mass μ₁ = Mx·ma/(Mx + ma). -/
theorem kinetic_energy_splits_into_centre_of_mass_and_relative_parts (ma Mx u1 u2 : ℝ) (hma : 0 < ma) (hMx : 0 < Mx) :
    Mx * u1 ^ 2 / 2 + ma * u2 ^ 2 / 2 = (Mx * u1 + ma * u2) ^ 2 / (2 * (Mx + ma)) + Mx * ma / (Mx + ma) * (u2 - u1) ^ 2 / 2 := by
  field_simp
  ring

/-- The ratio μ₂/μ₁ of the reduced masses equals 1 plus the relative isotope mass difference (mb − ma)/ma multiplied by Mx/(Mx + mb). -/
theorem reduced_mass_ratio_in_terms_of_isotope_mass_difference (ma mb Mx : ℝ) (hma : 0 < ma) (hmb : 0 < mb) (hMx : 0 < Mx) :
    mb * Mx / (mb + Mx) / (ma * Mx / (ma + Mx)) = 1 + (mb - ma) / ma * Mx / (Mx + mb) := by
  field_simp
  ring

/-- The derivative of the reduced-mass ratio μ₂/μ₁ = mb(Mx + ma)/(ma(Mx + mb)) with respect to the radical mass Mx is (mb − ma)·mb/(ma(Mx + mb)²). -/
theorem derivative_of_reduced_mass_ratio_with_respect_to_radical_mass (ma mb Mx : ℝ) (hma : 0 < ma) (hmb : 0 < mb) (hMx : 0 < Mx) :
    deriv (fun Mx ↦ mb * (Mx + ma) / (ma * (Mx + mb))) Mx = (mb - ma) * mb / (ma * (Mx + mb) ^ 2) := by
  have hder : HasDerivAt (fun Mx ↦ mb * (Mx + ma) / (ma * (Mx + mb))) _ Mx :=
    (((hasDerivAt_id' _).add_const ma).const_mul mb).fun_div (((hasDerivAt_id' _).add_const mb).const_mul ma) (by positivity)
  rw [hder.deriv]
  field_simp
  ring

end ReducedMassesOfChlorineIsotopesIn
